import Mathlib

/-!
# Phase-field model of a planar silicide growth front

A planar silicide layer grows into unreacted material. The order parameter u is 1 in the silicide and 0 in the unreacted material, and it obeys ∂u/∂t = M[K ∂²u/∂x² − 2W u(1−u)(1−2u) + 6G u(1−u)]. Here M is the mobility, K/2 the factor of (∂u/∂x)² and W the factor of u²(1−u)² in the free energy density, and G the constant free energy released per volume of silicide formed.

The front has the profile u = 1/(1 + exp(z/d)), where z is the position relative to the moving front. The interface length d is called w0 or dl, and the front speed vv or v. The interface energy per area is sg, and hh is the grid spacing. When sg, dl and v are given, K = 6·sg·dl, W = 3·sg/dl and M = v/(6·G·dl).
-/

open Real

namespace PhaseFieldModelOfAPlanar

/-- The derivative of the double-well function u²(1−u)² with respect to the order parameter u is 2u(1−u)(1−2u), for positive u. -/
theorem deriv_double_well (u : ℝ) (hu : 0 < u) :
    deriv (fun u ↦ u ^ 2 * (1 - u) ^ 2) u = 2 * u * (1 - u) * (1 - 2 * u) := by
  have hder : HasDerivAt (fun u ↦ u ^ 2 * (1 - u) ^ 2) _ u :=
    ((hasDerivAt_id' _).fun_pow 2).fun_mul (((hasDerivAt_id' _).const_sub 1).fun_pow 2)
  rw [hder.deriv]
  ring

/-- The derivative of the interpolation function u²(3−2u) with respect to the order parameter u is 6u(1−u), for positive u. -/
theorem deriv_cubic_interpolation (u : ℝ) (hu : 0 < u) :
    deriv (fun u ↦ u ^ 2 * (3 - 2 * u)) u = 6 * u * (1 - u) := by
  have hder : HasDerivAt (fun u ↦ u ^ 2 * (3 - 2 * u)) _ u :=
    ((hasDerivAt_id' _).fun_pow 2).fun_mul (((hasDerivAt_id' _).const_mul 2).const_sub 3)
  rw [hder.deriv]
  ring

/-- The part of ∂u/∂t without spatial derivatives has, at the unreacted state u = 0, the derivative M(6G − 2W) with respect to u. -/
theorem deriv_local_rate_at_unreacted_state (M W G : ℝ) (hM : 0 < M) (hW : 0 < W) (hG : 0 < G) :
    deriv (fun u ↦ M * ((-2) * W * u * (1 - u) * (1 - 2 * u) + 6 * G * u * (1 - u))) 0 = M * (6 * G - 2 * W) := by
  have hder : HasDerivAt (fun u ↦ M * ((-2) * W * u * (1 - u) * (1 - 2 * u) + 6 * G * u * (1 - u))) _ 0 :=
    (((((hasDerivAt_id' _).const_mul ((-2) * W)).fun_mul ((hasDerivAt_id' _).const_sub 1)).fun_mul (((hasDerivAt_id' _).const_mul 2).const_sub 1)).fun_add (((hasDerivAt_id' _).const_mul (6 * G)).fun_mul ((hasDerivAt_id' _).const_sub 1))).const_mul M
  rw [hder.deriv]
  ring

/-- The part of ∂u/∂t without spatial derivatives has, at the silicide state u = 1, the derivative −M(2W + 6G) with respect to u. -/
theorem deriv_local_rate_at_silicide_state (M W G : ℝ) (hM : 0 < M) (hW : 0 < W) (hG : 0 < G) :
    deriv (fun u ↦ M * ((-2) * W * u * (1 - u) * (1 - 2 * u) + 6 * G * u * (1 - u))) 1 = (-M) * (2 * W + 6 * G) := by
  have hder : HasDerivAt (fun u ↦ M * ((-2) * W * u * (1 - u) * (1 - 2 * u) + 6 * G * u * (1 - u))) _ 1 :=
    (((((hasDerivAt_id' _).const_mul ((-2) * W)).fun_mul ((hasDerivAt_id' _).const_sub 1)).fun_mul (((hasDerivAt_id' _).const_mul 2).const_sub 1)).fun_add (((hasDerivAt_id' _).const_mul (6 * G)).fun_mul ((hasDerivAt_id' _).const_sub 1))).const_mul M
  rw [hder.deriv]
  ring

/-- For a front with interface length w0 = √(K/(2W)) and speed 6·M·G·w0, the speed divided by 2MK equals 3G/(2·W·w0). -/
theorem speed_div_two_mobility_gradient_coeff (M K W G w0 vv : ℝ) (hM : 0 < M) (hK : 0 < K) (hW : 0 < W) (hG : 0 < G)
    (ew0 : w0 = √(K / (2 * W))) (evv : vv = 6 * M * G * w0) :
    vv / (2 * M * K) = 3 * G / (2 * W * w0) := by
  subst evv ew0
  grind

/-- The decay rate M(4K/hh² + 2W + 6G) of a disturbance of the silicide that alternates in sign from grid point to grid point is rewritten in terms of the front speed, the interface energy and the interface length. It equals v[(sg/G)(4/hh² + 1/dl²) + 1/dl]. -/
theorem grid_decay_rate_in_terms_of_front_speed (G sg dl hh v : ℝ) (hG : 0 < G) (hsg : 0 < sg) (hdl : 0 < dl) (hhh : 0 < hh) (hv : 0 < v) :
    v / (6 * G * dl) * (4 * 6 * sg * dl / hh ^ 2 + 2 * 3 * sg / dl + 6 * G) = v * (sg / G * (4 / hh ^ 2 + 1 / dl ^ 2) + 1 / dl) := by
  field_simp
  ring

end PhaseFieldModelOfAPlanar
